import Mathlib

/-!
# A free electron beside a step edge: steps toward the Green function and the local density of states

A surface electron is modelled as a free particle of effective mass mm in the half plane x > 0, bounded by a hard wall. The direct path between two points has length r, momentum p, energy en = p²/(2·mm) and, for travel time t, principal function R = mm·r²/(2t). The semiclassical Green function follows from making R + en·t stationary in t, which gives the action W. Its amplitude contains √D, where D is the transverse factor −∂²W/∂q⊥∂q′⊥ = p/r (q⊥, q′⊥ being sideways displacements of the ends) divided by both end speeds. The full time integral is treated with t = (mm·r/p)·exp(u) and s = sinh(u/2).

For counting states, hb is ħ, kq is the wave vector's magnitude, and the energy is hb²·kq²/(2·mm). The eigenfunctions, a sine across the wall times a plane wave along it, have normalization factor 1/π. The free density of states per spin and area is ρ₀ = mm/(2π·hb²).
-/

open Real

namespace AFreeElectronBesideAStep

/-- For the direct path, the time derivative of R + en·t = mm·r²/(2t) + p²·t/(2·mm) vanishes at the classical travel time t = mm·r/p. -/
theorem direct_path_phase_stationary_at_classical_time (mm p r : ℝ) (hmm : 0 < mm) (hp : 0 < p) (hr : 0 < r) :
    deriv (fun t ↦ mm * r ^ 2 / (2 * t) + p ^ 2 * t / (2 * mm)) (mm * r / p) = 0 := by
  have hder : HasDerivAt (fun t ↦ mm * r ^ 2 / (2 * t) + p ^ 2 * t / (2 * mm)) _ (mm * r / p) :=
    ((hasDerivAt_const _ (mm * r ^ 2)).fun_div ((hasDerivAt_id' _).const_mul 2) (by positivity)).fun_add (((hasDerivAt_id' _).const_mul (p ^ 2)).div_const (2 * mm))
  rw [hder.deriv]
  field_simp
  ring

/-- At t = mm·r/p, the quantity R + en·t equals p·r, the action W of the direct path. -/
theorem stationary_action_eq_momentum_mul_length (mm p r : ℝ) (hmm : 0 < mm) (hp : 0 < p) (hr : 0 < r) :
    mm * r ^ 2 / (2 * (mm * r / p)) + p ^ 2 * (mm * r / p) / (2 * mm) = p * r := by
  field_simp
  ring

/-- At fixed length r, the derivative of the action W = √(2·mm·en)·r with respect to the energy en is the travel time mm·r/√(2·mm·en). -/
theorem energy_derivative_of_action_eq_travel_time (mm r en : ℝ) (hmm : 0 < mm) (hr : 0 < r) (hen : 0 < en) :
    deriv (fun en ↦ √(2 * mm * en) * r) en = mm * r / √(2 * mm * en) := by
  have hder : HasDerivAt (fun en ↦ √(2 * mm * en) * r) _ en :=
    (((hasDerivAt_id' _).const_mul (2 * mm)).sqrt (by positivity)).mul_const r
  rw [hder.deriv]
  ring

/-- The transverse factor p/r divided by the square of the speed p/mm gives D = mm²/(p·r) for the direct path. -/
theorem direct_path_amplitude_determinant (mm p r : ℝ) (hmm : 0 < mm) (hp : 0 < p) (hr : 0 < r) :
    p / r / (p / mm) ^ 2 = mm ^ 2 / (p * r) := by
  field_simp

/-- For the substitution s = sinh(u/2), that is u = 2·arsinh s, the derivative du/ds equals 2/√(1 + s²). -/
theorem jacobian_of_sinh_substitution (s : ℝ) (hne : √(1 + s ^ 2) ≠ 0) :
    deriv (fun s ↦ 2 * arsinh s) s = 2 / √(1 + s ^ 2) := by
  have hder : HasDerivAt (fun s ↦ 2 * arsinh s) _ s :=
    (hasDerivAt_id' _).arsinh.const_mul 2
  rw [hder.deriv]
  ring

/-- The squared normalization 1/π² times the polar-coordinate weight kq, divided by the derivative of the energy hb²·kq²/(2·mm) with respect to kq, equals 2ρ₀/π. This is the prefactor of the angular integral in the count of states. -/
theorem energy_shell_prefactor_eq_two_rho0_div_pi (mm hb kq : ℝ) (hmm : 0 < mm) (hhb : 0 < hb) (hkq : 0 < kq)
    (hne : deriv (fun kq ↦ hb ^ 2 * kq ^ 2 / (2 * mm)) kq ≠ 0) :
    1 / π ^ 2 * kq / deriv (fun kq ↦ hb ^ 2 * kq ^ 2 / (2 * mm)) kq = 2 * (mm / (2 * π * hb ^ 2)) / π := by
  have hder : HasDerivAt (fun kq ↦ hb ^ 2 * kq ^ 2 / (2 * mm)) _ kq :=
    (((hasDerivAt_id' _).fun_pow 2).const_mul (hb ^ 2)).div_const (2 * mm)
  rw [hder.deriv]
  field_simp
  ring

end AFreeElectronBesideAStep
